import Mathlib

/-!
# Mode equation for charge sharing between a storage capacitor and a distributed bitline

A bitline has uniformly distributed total resistance R and capacitance C. The position x is measured in units of the line length. At x = 0 a storage capacitor Cₛ is connected through an access resistance Rₒₙ; the end x = 1 is open. All elements are linear and constant, without inductance or leakage. In the theorems, aa = Cₛ/C and rr = Rₒₙ/R.

A decaying voltage mode varies in time as exp(−k²t/(RC)), where k > 0 is its dimensionless wavenumber. The open end selects the profile φ(x) = cos(k(1 − x)); φ′ is its derivative with respect to x. Ohm's law across the access resistance gives the capacitor's voltage amplitude s = cos k − rr·φ′(0). Charge balance at the capacitor requires aa·k²·s + φ′(0) = 0, which determines the allowed k.
-/

open Real

namespace ModeEquationForChargeSharingBetween

/-- The mode profile cos(k(1 − x)) has slope k sin k at the storage capacitor's end, x = 0. -/
theorem mode_slope_at_cell_end (k : ℝ) (hk : 0 < k) :
    deriv (fun x ↦ cos (k * (1 - x))) 0 = k * sin k := by
  have hder : HasDerivAt (fun x ↦ cos (k * (1 - x))) _ 0 :=
    (((hasDerivAt_id' _).const_sub 1).const_mul k).cos
  rw [hder.deriv]
  ring

/-- The charge-balance expression aa·k²·s + φ′(0), with s = cos k − rr·φ′(0), divided by k equals the characteristic expression (1 − aa·rr·k²) sin k + aa·k cos k. -/
theorem charge_balance_div_k_eq_characteristic_expression (k aa rr : ℝ) (hk : 0 < k) (haa : 0 < aa) (hrr : 0 < rr) :
    (aa * k ^ 2 * (cos k - rr * deriv (fun x ↦ cos (k * (1 - x))) 0) + deriv (fun x ↦ cos (k * (1 - x))) 0) / k = (1 - aa * rr * k ^ 2) * sin k + aa * k * cos k := by
  have hder : HasDerivAt (fun x ↦ cos (k * (1 - x))) _ 0 :=
    (((hasDerivAt_id' _).const_sub 1).const_mul k).cos
  rw [hder.deriv]
  field_simp
  ring

/-- Where sin k ≠ 0, the characteristic expression (1 − aa·rr·k²) sin k + aa·k cos k divided by aa·sin k equals k cot k − rr·k² + 1/aa. -/
theorem characteristic_expression_cotangent_form (k aa rr : ℝ) (hk : 0 < k) (haa : 0 < aa) (hrr : 0 < rr) (hne : aa * sin k ≠ 0)
    (hne1 : sin k ≠ 0) :
    ((1 - aa * rr * k ^ 2) * sin k + aa * k * cos k) / (aa * sin k) = k * cos k / sin k - rr * k ^ 2 + 1 / aa := by
  field_simp
  ring

end ModeEquationForChargeSharingBetween
